import Mathlib

/-!
# Growth of fumed silica primary particles by viscous sintering

A silica aggregate of fixed volume v and surface area a has primary diameter d = 6v/a; D is the diameter of a sphere of equal volume. The premise is da/dt = −(a − 6v/D)/τ, with τ = et·d/g, where et is the viscosity and g the constant surface tension. The viscosity is proportional to exp(B/T), where B is the activation energy divided by the gas constant. In the theorems, T is the peak temperature, at which the particles are held before cooling at a constant rate. For very large aggregates, the growth in diameter during the hold is proportional to exp(−B/T), and the growth during cooling is approximately proportional to T²·exp(−B/T) when B/T ≫ 1. G is the time integral of g/et, the growth a very large aggregate would show, and d1 is the starting diameter.
-/

open Real

namespace GrowthOfFumedSilicaPrimaryParticles

/-- The derivative of the primary diameter 6v/a with respect to the area, taken at a = 6v/d and multiplied by the assumed rate of change of the area, equals (g/et)(1 − d/D). -/
theorem primary_diameter_growth_rate (v d D g et : ℝ) (hv : 0 < v) (hd : 0 < d) (hD : 0 < D) (hg : 0 < g) (het : 0 < et) :
    deriv (fun a ↦ 6 * v / a) (6 * v / d) * (-(6 * v / d - 6 * v / D)) / (et * d / g) = g / et * (1 - d / D) := by
  have hder : HasDerivAt (fun a ↦ 6 * v / a) _ (6 * v / d) :=
    (hasDerivAt_const _ (6 * v)).fun_div (hasDerivAt_id' _) (by positivity)
  rw [hder.deriv]
  field_simp
  ring

/-- The temperature factor exp(−B/T) of the growth during the hold has logarithmic sensitivity B/T to the peak temperature: T times the derivative of its logarithm with respect to T equals B/T. -/
theorem hold_growth_log_sensitivity_to_peak_temperature (T B : ℝ) (hT : 0 < T) (hB : 0 < B) :
    T * deriv (fun T ↦ log (exp ((-B) / T))) T = B / T := by
  have hder : HasDerivAt (fun T ↦ log (exp ((-B) / T))) _ T :=
    ((hasDerivAt_const _ (-B)).fun_div (hasDerivAt_id' _) (by positivity)).exp.log (by positivity)
  rw [hder.deriv]
  field_simp
  ring

/-- The temperature factor T²·exp(−B/T) of the approximate growth during cooling has logarithmic sensitivity 2 + B/T to the peak temperature. -/
theorem cooling_growth_log_sensitivity_to_peak_temperature (T B : ℝ) (hT : 0 < T) (hB : 0 < B) :
    T * deriv (fun T ↦ log (T ^ 2 * exp ((-B) / T))) T = 2 + B / T := by
  have hder : HasDerivAt (fun T ↦ log (T ^ 2 * exp ((-B) / T))) _ T :=
    (((hasDerivAt_id' _).fun_pow 2).fun_mul ((hasDerivAt_const _ (-B)).fun_div (hasDerivAt_id' _) (by positivity)).exp).log (by positivity)
  rw [hder.deriv]
  field_simp
  ring

/-- The diameter d = D − (D − d1)·exp(−G/D) satisfies the growth law of a finite aggregate: its derivative with respect to G equals 1 − d/D. -/
theorem finite_aggregate_diameter_satisfies_growth_law (D d1 G : ℝ) (hD : 0 < D) (hd1 : 0 < d1) (hG : 0 < G) :
    deriv (fun G ↦ D - (D - d1) * exp ((-G) / D)) G = 1 - (D - (D - d1) * exp ((-G) / D)) / D := by
  have hder : HasDerivAt (fun G ↦ D - (D - d1) * exp ((-G) / D)) _ G :=
    (((hasDerivAt_id' _).fun_neg.div_const D).exp.const_mul (D - d1)).const_sub D
  rw [hder.deriv]
  field_simp
  ring

end GrowthOfFumedSilicaPrimaryParticles
